import Mathlib

/-!
# King plot linearity and the fourth radial moment of the nucleus

A King plot compares two lines' isotope shifts, divided by μ = 1/M−1/M′ (nuclear masses of isotope and reference). Nuclei are spinless and spherical, recoil and size act in first order, and the electron density inside is constant plus quadratic in r. The modified shifts are uᵢ = Kᵢ+Fᵢx+Gᵢy, where x = δ⟨r²⟩/μ and y = δ⟨r⁴⟩/μ contain the changes of nuclear charge moments.

sk1, sk2, sf1, sf2, sg1, sg2 denote K₁, K₂, F₁, F₂, G₁, G₂. xa, ya denote x, y, except that the slope theorem takes y = ya+sh·x. n0, n2 are upper-minus-lower-level differences of the density's constant and r² coefficients. For Dirac s₁/₂ and p₁/₂ orbitals sharing energy E (including rest energy) in potential energy V(r), Wsym = (E−V(0))/(ħc) and msym = mₑc²/(ħc). The theorems assume all variables positive.
-/

open Real

namespace KingPlotLinearityAndTheFourth

/-- The ratio of n2/20 to n0/6, which is G/F for a line once the common prefactor is cancelled, equals (3/10)·n2/n0. -/
theorem field_shift_coefficient_ratio (n0 n2 : ℝ) (hn0 : 0 < n0) (hn2 : 0 < n2) :
    n2 / 20 / (n0 / 6) = 3 / 10 * n2 / n0 := by
  ring

/-- Without the fourth-moment terms, the modified shifts uᵢ = Kᵢ + Fᵢx satisfy u₂ = (F₂/F₁)u₁ + K₂ − (F₂/F₁)K₁, a straight line whose coefficients do not depend on x. -/
theorem king_plot_linear_without_fourth_moment (sk1 sk2 sf1 sf2 xa : ℝ) (hsk1 : 0 < sk1) (hsk2 : 0 < sk2) (hsf1 : 0 < sf1)
    (hsf2 : 0 < sf2) (hxa : 0 < xa) :
    sk2 + sf2 * xa = sf2 / sf1 * (sk1 + sf1 * xa) + sk2 - sf2 / sf1 * sk1 := by
  field_simp
  ring

/-- With the fourth-moment terms kept, u₂ equals the straight-line value (F₂/F₁)u₁ + K₂ − (F₂/F₁)K₁ plus the extra term F₂(G₂/F₂ − G₁/F₁)y. -/
theorem king_relation_with_fourth_moment_term (sk1 sk2 sf1 sf2 sg1 sg2 xa ya : ℝ) (hsk1 : 0 < sk1) (hsk2 : 0 < sk2) (hsf1 : 0 < sf1)
    (hsf2 : 0 < sf2) (hsg1 : 0 < sg1) (hsg2 : 0 < sg2) (hxa : 0 < xa) (hya : 0 < ya) :
    sk2 + sf2 * xa + sg2 * ya = sf2 / sf1 * (sk1 + sf1 * xa + sg1 * ya) + sk2 - sf2 / sf1 * sk1 + sf2 * (sg2 / sf2 - sg1 / sf1) * ya := by
  field_simp
  ring

/-- If y = ya + sh·x and du₁/dx ≠ 0, the slope of the King plot, (du₂/dx)/(du₁/dx), equals (F₂/F₁)·(1 + (G₂/F₂)·sh)/(1 + (G₁/F₁)·sh). -/
theorem king_slope_for_linearly_related_moments (sk1 sk2 sf1 sf2 sg1 sg2 xa ya sh : ℝ) (hsk1 : 0 < sk1) (hsk2 : 0 < sk2) (hsf1 : 0 < sf1)
    (hsf2 : 0 < sf2) (hsg1 : 0 < sg1) (hsg2 : 0 < sg2) (hxa : 0 < xa) (hya : 0 < ya)
    (hsh : 0 < sh) (hne : deriv (fun xa ↦ sk1 + sf1 * xa + sg1 * (ya + sh * xa)) xa ≠ 0) :
    deriv (fun xa ↦ sk2 + sf2 * xa + sg2 * (ya + sh * xa)) xa / deriv (fun xa ↦ sk1 + sf1 * xa + sg1 * (ya + sh * xa)) xa = sf2 / sf1 * (1 + sg2 / sf2 * sh) / (1 + sg1 / sf1 * sh) := by
  have hder1 : HasDerivAt (fun xa ↦ sk2 + sf2 * xa + sg2 * (ya + sh * xa)) _ xa :=
    (((hasDerivAt_id' _).const_mul sf2).const_add sk2).fun_add ((((hasDerivAt_id' _).const_mul sh).const_add ya).const_mul sg2)
  have hder2 : HasDerivAt (fun xa ↦ sk1 + sf1 * xa + sg1 * (ya + sh * xa)) _ xa :=
    (((hasDerivAt_id' _).const_mul sf1).const_add sk1).fun_add ((((hasDerivAt_id' _).const_mul sh).const_add ya).const_mul sg1)
  rw [hder1.deriv, hder2.deriv]
  field_simp

/-- With k₊ = Wsym + msym and k₋ = Wsym − msym, the expression (k₊² − k₋²)/30, which in the Dirac orbital model is G/F of a p₁/₂ orbital minus that of an s₁/₂ orbital, equals 2·Wsym·msym/15. -/
theorem p_minus_s_coefficient_ratio_difference (Wsym msym : ℝ) (hWsym : 0 < Wsym) (hmsym : 0 < msym) :
    ((Wsym + msym) ^ 2 - (Wsym - msym) ^ 2) / 30 = 2 * Wsym * msym / 15 := by
  ring

end KingPlotLinearityAndTheFourth
